import Mathlib

/-!
# Sensitivity of a Faraday shield's inferred parameters to two leakage readings

A Faraday shield is modelled electrostatically as thin, coplanar, grounded strips in vacuum, with period p and slot width w. A grounded plane at distance h ≫ p stands for the plasma. The leakage T is the period-averaged normal field between shield and plane divided by the uniform normal field far on the antenna side. In this model T = t/(h + t), with the length t = (p/(2π)) ln(1/cos(πw/(2p))).

The leakage is aT at the starting distance hS, and bT after the plane is moved away by Dx; both are fractions. tS is the length t inferred from these readings. The theorems take as premises the inversion formulas tS = Dx/(1/bT − 1/aT) and, where hS occurs, hS = tS(1/aT − 1). They assume that Dx, aT and bT are positive and that 1/bT − 1/aT ≠ 0.
-/

open Real

namespace SensitivityOfAFaradayShieldS

/-- With aT and Dx fixed, the derivative of the inferred length tS with respect to the second leakage bT is tS²/(Dx·bT²). -/
theorem deriv_shield_length_wrt_second_leakage (Dx aT bT tS : ℝ) (hDx : 0 < Dx) (haT : 0 < aT) (hbT : 0 < bT)
    (hne : 1 / bT - 1 / aT ≠ 0) (etS : tS = Dx / (1 / bT - 1 / aT)) :
    deriv (fun bT ↦ Dx / (1 / bT - 1 / aT)) bT = tS ^ 2 / (Dx * bT ^ 2) := by
  subst etS
  have hder : HasDerivAt (fun bT ↦ Dx / (1 / bT - 1 / aT)) _ bT :=
    (hasDerivAt_const _ Dx).fun_div (((hasDerivAt_const _ 1).fun_div (hasDerivAt_id' _) (by positivity)).sub_const (1 / aT)) hne
  rw [hder.deriv]
  field_simp
  ring

/-- With bT and Dx fixed, the derivative of the inferred length tS with respect to the first leakage aT is −tS²/(Dx·aT²). -/
theorem deriv_shield_length_wrt_first_leakage (Dx aT bT tS : ℝ) (hDx : 0 < Dx) (haT : 0 < aT) (hbT : 0 < bT)
    (hne : 1 / bT - 1 / aT ≠ 0) (etS : tS = Dx / (1 / bT - 1 / aT)) :
    deriv (fun aT ↦ Dx / (1 / bT - 1 / aT)) aT = (-tS ^ 2) / (Dx * aT ^ 2) := by
  subst etS
  have hder : HasDerivAt (fun aT ↦ Dx / (1 / bT - 1 / aT)) _ aT :=
    (hasDerivAt_const _ Dx).fun_div (((hasDerivAt_const _ 1).fun_div (hasDerivAt_id' _) (by positivity)).const_sub (1 / bT)) hne
  rw [hder.deriv]
  field_simp
  ring

/-- With aT and Dx fixed, the derivative of the inferred starting distance hS between shield and plane with respect to the second leakage bT is tS·(hS/Dx)/bT². -/
theorem deriv_starting_distance_wrt_second_leakage (Dx aT bT tS hS : ℝ) (hDx : 0 < Dx) (haT : 0 < aT) (hbT : 0 < bT)
    (hne : 1 / bT - 1 / aT ≠ 0) (etS : tS = Dx / (1 / bT - 1 / aT))
    (ehS : hS = tS * (1 / aT - 1)) :
    deriv (fun bT ↦ Dx / (1 / bT - 1 / aT) * (1 / aT - 1)) bT = tS * (hS / Dx) / bT ^ 2 := by
  subst ehS etS
  have hder : HasDerivAt (fun bT ↦ Dx / (1 / bT - 1 / aT) * (1 / aT - 1)) _ bT :=
    ((hasDerivAt_const _ Dx).fun_div (((hasDerivAt_const _ 1).fun_div (hasDerivAt_id' _) (by positivity)).sub_const (1 / aT)) hne).mul_const (1 / aT - 1)
  rw [hder.deriv]
  field_simp
  ring

end SensitivityOfAFaradayShieldS
